import Mathlib

/-!
# Charge ratio in double-step chronocoulometry with an adsorbed reactant

At a planar electrode, a potential step reduces dissolved and adsorbed reactant for a time τ, and a second step then oxidises the product for an equal time. Both steps run at the diffusion limit, with semi-infinite linear diffusion. The product is absent at the start and never adsorbs, the adsorbed layer is reduced at once, and double-layer charging is fast and equal in size in both steps. Charges are measured in units of the charge that diffusion of dissolved reactant supplies during the first step. In these units g is the charge for reducing the adsorbed layer and b is the double-layer charge. The charge ratio, oxidation charge of the second step over reduction charge of the first, is (2 − √2 + g/2 + b)/(1 + g + b). Setting b = 0 gives the faradaic ratio, with double-layer charge subtracted from both charges.
-/

open Real

namespace ChargeRatioInDoubleStepChronocoulometry

/-- For g > 0, the faradaic charge ratio equals 1/2 plus (3/2 − √2)/(1 + g). -/
theorem faradaic_charge_ratio_eq_half_add (g : ℝ) (hg : 0 < g) :
    (2 - √2 + g / 2) / (1 + g) = 1 / 2 + (3 / 2 - √2) / (1 + g) := by
  field_simp
  ring

/-- At fixed g > 0, the derivative of the charge ratio with respect to b at b = 0 is one minus the faradaic ratio, divided by 1 + g. -/
theorem deriv_charge_ratio_at_zero_double_layer_charge (g : ℝ) (hg : 0 < g) (hne : 1 + g + 0 ≠ 0) :
    deriv (fun b ↦ (2 - √2 + g / 2 + b) / (1 + g + b)) 0 = (1 - (2 - √2 + g / 2) / (1 + g)) / (1 + g) := by
  have hder : HasDerivAt (fun b ↦ (2 - √2 + g / 2 + b) / (1 + g + b)) _ 0 :=
    ((hasDerivAt_id' _).const_add (2 - √2 + g / 2)).fun_div ((hasDerivAt_id' _).const_add (1 + g)) (by positivity)
  rw [hder.deriv]
  field_simp
  ring

/-- For positive g and b, the charge ratio equals 1 minus (√2 − 1 + g/2)/(1 + g + b). -/
theorem charge_ratio_eq_one_sub (g b : ℝ) (hg : 0 < g) (hb : 0 < b) :
    (2 - √2 + g / 2 + b) / (1 + g + b) = 1 - (√2 - 1 + g / 2) / (1 + g + b) := by
  field_simp
  ring

/-- If the double-layer charge is (√2 − 1)/2 times the charge of the adsorbed layer, the charge ratio is 2 − √2 for every g > 0. -/
theorem charge_ratio_eq_two_sub_sqrt_two_at_cancelling_charge (g : ℝ) (hg : 0 < g) (hne : 1 + g + g * (√2 - 1) / 2 ≠ 0) :
    (2 - √2 + g / 2 + g * (√2 - 1) / 2) / (1 + g + g * (√2 - 1) / 2) = 2 - √2 := by
  grind

end ChargeRatioInDoubleStepChronocoulometry
